import Mathlib

/-!
# Bender–Dunne polynomials and levels of an electron in a sextic radial well

An electron of effective mass m and angular momentum l moves in the well U(r) = −Ar²+Br⁶, B>0. Define sv = (2l+3)/4, and Jv by A = (4Jv+2l+1)ħ√(B/(2m)). The variable n stands for l. En is the energy in units of ħ²/(2mb²), where b⁸ = ħ²/(2mB).

Two results are taken as given. First, the coefficients of the radial series solution are proportional to the Bender–Dunne polynomials in En, with P₀ = 1, P₁ = En, Pₖ₊₁ = En·Pₖ−aₖPₖ₋₁ and aₖ = 16k(Jv−k)(k+2sv−1). Second, for positive integer Jv, the zeros of the polynomial of degree Jv are the lowest Jv levels at this l.

P1, P2, P3 denote P₁, P₂, P₃. For Jv = 3, a level's weight is 1/(1+P₁²/a₁+P₂²/(a₁a₂)), evaluated at that level; wm is the weight at 0, and wo the weight at each of ±Eg, where Eg = 4√(2(4sv+1)).
-/

open Real

namespace BenderDunnePolynomialsAndLevelsOf

/-- For angular momentum n > 0 and sv = (2n+3)/4, the expression (4sv−1)(4sv−3)/4 equals the centrifugal coefficient n(n+1). -/
theorem centrifugal_coefficient_in_terms_of_s (n : ℝ) (hn : 0 < n) :
    (4 * ((2 * n + 3) / 4) - 1) * (4 * ((2 * n + 3) / 4) - 3) / 4 = n * (n + 1) := by
  ring

/-- The recurrence gives P₂ = En² − 32sv(Jv−1). -/
theorem second_polynomial_closed_form (sv Jv En P1 P2 : ℝ) (hsv : 0 < sv) (hJv : 0 < Jv) (eP1 : P1 = En)
    (eP2 : P2 = En * P1 - 16 * 1 * (Jv - 1) * (1 + 2 * sv - 1)) :
    P2 = En ^ 2 - 32 * sv * (Jv - 1) := by
  subst eP2 eP1
  ring

/-- The recurrence gives P₃ = En³ − 32((3Jv−5)sv + Jv − 2)En. -/
theorem third_polynomial_closed_form (sv Jv En P1 P2 P3 : ℝ) (hsv : 0 < sv) (hJv : 0 < Jv) (eP1 : P1 = En)
    (eP2 : P2 = En * P1 - 16 * 1 * (Jv - 1) * (1 + 2 * sv - 1))
    (eP3 : P3 = En * P2 - 16 * 2 * (Jv - 2) * (2 + 2 * sv - 1) * P1) :
    P3 = En ^ 3 - 32 * ((3 * Jv - 5) * sv + Jv - 2) * En := by
  subst eP3 eP2 eP1
  ring

end BenderDunnePolynomialsAndLevelsOf
